import Mathlib

/-!
# Hydrogen passivation of Mg-doped GaN and hydrogen from ammonia cracking

Mg-doped GaN is in equilibrium with H₂ at its growth temperature. All acceptors are ionised, all dissolved hydrogen is unpaired H⁺, the holes are nondegenerate and electrons are neglected. The passivation fraction, the density of dissolved protons divided by that of acceptors, is then k√p/(1 + k√p). Here p is the H₂ pressure divided by the standard pressure, and k is the equilibrium constant of ½ H₂ + h⁺ ⇌ H⁺, that is, the proton density divided by the product of hole density and √p.

The hydrogen comes from a feed of NH₃ (mole fraction y) and N₂ (the rest). A fraction a of the ammonia cracks by NH₃ → ½ N₂ + 3/2 H₂. One mole of feed becomes y(1 − a) moles of NH₃, 1 − y + ay/2 of N₂ and 3ay/2 of H₂, taken as a well-mixed ideal gas without metal precursors.
-/

open Real

namespace HydrogenPassivationOfMgDopedGan

/-- At fixed k, the derivative of the logarithm of the passivation fraction with respect to p, multiplied by p, is 1/(2(1 + k√p)). -/
theorem log_slope_of_passivation_fraction_in_hydrogen_pressure (k p : ℝ) (hk : 0 < k) (hp : 0 < p) :
    p * deriv (fun p ↦ log (k * √p / (1 + k * √p))) p = 1 / (2 * (1 + k * √p)) := by
  have hder : HasDerivAt (fun p ↦ log (k * √p / (1 + k * √p))) _ p :=
    ((((hasDerivAt_id' _).sqrt (by positivity)).const_mul k).fun_div ((((hasDerivAt_id' _).sqrt (by positivity)).const_mul k).const_add 1) (by positivity)).log (by positivity)
  rw [hder.deriv]
  field_simp
  rw [Real.sq_sqrt (by positivity)]
  ring

/-- The gas after cracking contains as many nitrogen atoms as the feed. -/
theorem nitrogen_atoms_conserved_in_cracking (y a : ℝ) (hy : 0 < y) (ha : 0 < a) :
    y * (1 - a) + 2 * (1 - y + a * y / 2) = y + 2 * (1 - y) := by
  ring

/-- The gas after cracking contains as many hydrogen atoms as the feed. -/
theorem hydrogen_atoms_conserved_in_cracking (y a : ℝ) (hy : 0 < y) (ha : 0 < a) :
    3 * y * (1 - a) + 2 * (3 * a * y / 2) = 3 * y := by
  ring

/-- The amount of H₂ divided by the total amount of gas after cracking is 3ay/(2(1 + ay)). -/
theorem hydrogen_mole_fraction_after_cracking (y a : ℝ) (hy : 0 < y) (ha : 0 < a)
    (hne : y * (1 - a) + 1 - y + a * y / 2 + 3 * a * y / 2 ≠ 0) :
    3 * a * y / 2 / (y * (1 - a) + 1 - y + a * y / 2 + 3 * a * y / 2) = 3 * a * y / (2 * (1 + a * y)) := by
  grind

/-- The derivative of the H₂ mole fraction with respect to the cracked fraction a, at fixed y, is 3y/(2(1 + ay)²). -/
theorem deriv_hydrogen_mole_fraction_in_cracked_fraction (y a : ℝ) (hy : 0 < y) (ha : 0 < a) :
    deriv (fun a ↦ 3 * a * y / (2 * (1 + a * y))) a = 3 * y / (2 * (1 + a * y) ^ 2) := by
  have hder : HasDerivAt (fun a ↦ 3 * a * y / (2 * (1 + a * y))) _ a :=
    (((hasDerivAt_id' _).const_mul 3).mul_const y).fun_div ((((hasDerivAt_id' _).mul_const y).const_add 1).const_mul 2) (by positivity)
  rw [hder.deriv]
  field_simp
  ring

end HydrogenPassivationOfMgDopedGan
